import Mathlib

/-!
# Trigonal warping of the graphene Dirac cone: group velocity

Independent electrons in graphene hop between nearest neighbours (hopping −t, t > 0, bond length d). The Dirac cone has velocity v = 3td/(2ħ). For a wave vector at distance q from the zone corner K, u = qd, and th is its angle from the +kₓ axis, so th = 0 points towards the zone-edge midpoint M.

Two results of this model are taken as premises. First, for u ≪ 1 and with the first correction (trigonal warping) kept, the upper-band energy near K is u(1 − u cos(3·th)/4) in units of ħv/d; its gradient in the polar coordinates (u, th) is the group velocity in units of v. Second, with z = |E|/t the reduced energy and 0 < z < 1, the unexpanded band has speed v·√(1 − 2z/3 − z²/3) on the line from K to M.
-/

open Real

namespace TrigonalWarpingOfTheGrapheneDirac

/-- The derivative of the warped-cone energy u(1 − u cos(3·th)/4) with respect to u is 1 − u cos(3·th)/2. This is the radial group velocity near K in units of v, to first order in u. -/
theorem radial_group_velocity_of_warped_cone (th u : ℝ) (hu : 0 < u) :
    deriv (fun u ↦ u * (1 - u * cos (3 * th) / 4)) u = 1 - u * cos (3 * th) / 2 := by
  have hder : HasDerivAt (fun u ↦ u * (1 - u * cos (3 * th) / 4)) _ u :=
    (hasDerivAt_id' _).fun_mul ((((hasDerivAt_id' _).mul_const (cos (3 * th))).div_const 4).const_sub 1)
  rw [hder.deriv]
  ring

/-- For u > 0, the derivative of the warped-cone energy with respect to the angle th, divided by u, is (3/4) u sin(3·th). This is the tangential group velocity near K in units of v, to first order in u. -/
theorem tangential_group_velocity_of_warped_cone (th u : ℝ) (hu : 0 < u) :
    deriv (fun th ↦ u * (1 - u * cos (3 * th) / 4)) th / u = 3 / 4 * u * sin (3 * th) := by
  have hder : HasDerivAt (fun th ↦ u * (1 - u * cos (3 * th) / 4)) _ th :=
    (((((hasDerivAt_id' _).const_mul 3).cos.const_mul u).div_const 4).const_sub 1).const_mul u
  rw [hder.deriv]
  field_simp

end TrigonalWarpingOfTheGrapheneDirac
